import Mathlib

/-!
# Ortho–para ratio of linear and bent rigid rotors: algebra and calculus steps

Rigid molecules with two identical spin-I nuclei form an ideal gas in ortho–para equilibrium at temperature T, with spin-independent energies. zp, zm are the rotational partition sums over exchange-even and exchange-odd levels. With gs = 2I+1 and sg = (−1)^(2I), exchange symmetry gives these levels spin weights gs(gs±sg)/2.

For a linear rotor with rotational constant B, x = B/(k_B·T), u is the quantum number J taken as continuous, and ff is the rotational sum's term.

For bent XH₂ (bond length ℓ, angle θ), ma, mb are the masses of one H and of X, and ln0 = ℓ·cos(θ/2) is the distance from X to the H–H midpoint. aa, bb, cc are the rotational constants about principal axes a (parallel to H–H), b (bisector), c. The real numbers sqa, sqb, sqc stand for squared angular-momentum components J_a², J_b², J_c² in units of ħ².
-/

open Real

namespace OrthoParaRatioOfLinearAnd

/-- The even and odd rotational sums, weighted by their nuclear-spin weights, add up to (gs²/2)·Z·(1 + (sg/gs)·δ), where Z = zp + zm and δ = (zp − zm)/Z. -/
theorem partition_function_from_sum_and_difference (zp zm gs sg : ℝ) (hzp : 0 < zp) (hzm : 0 < zm) (hgs : 0 < gs) :
    gs * (gs + sg) / 2 * zp + gs * (gs - sg) / 2 * zm = gs ^ 2 / 2 * (zp + zm) * (1 + sg / gs * (zp - zm) / (zp + zm)) := by
  field_simp
  ring

/-- The ortho–para ratio for two protons, 3·zm/zp, equals 3(1 − δ)/(1 + δ), where δ = (zp − zm)/(zp + zm). -/
theorem ortho_para_ratio_from_relative_difference (zp zm : ℝ) (hzp : 0 < zp) (hzm : 0 < zm) (hne : 1 + (zp - zm) / (zp + zm) ≠ 0) :
    3 * zm / zp = 3 * (1 - (zp - zm) / (zp + zm)) / (1 + (zp - zm) / (zp + zm)) := by
  grind

/-- For x > 0, the term (2J+1)·exp(−xJ(J+1)) of the linear rotor's partition sum is the derivative of −exp(−xJ(J+1))/x with respect to J. -/
theorem linear_rotor_term_is_derivative (x u ff : ℝ) (hx : 0 < x) (eff : ff = (2 * u + 1) * exp ((-x) * u * (u + 1))) :
    deriv (fun u ↦ (-exp ((-x) * u * (u + 1))) / x) u = ff := by
  subst eff
  have hder : HasDerivAt (fun u ↦ (-exp ((-x) * u * (u + 1))) / x) _ u :=
    (((hasDerivAt_id' _).const_mul (-x)).fun_mul ((hasDerivAt_id' _).add_const 1)).exp.fun_neg.div_const x
  rw [hder.deriv]
  field_simp
  ring

/-- The moment of inertia of XH₂ about the a axis, summed over the two H atoms at distance ln0·mb/(2ma + mb) and X at distance ln0·2ma/(2ma + mb), equals ln0² times the reduced mass 2ma·mb/(2ma + mb) of X and the hydrogen pair. -/
theorem bent_rotor_moment_about_a_eq_reduced_mass_form (ma mb ln0 : ℝ) (hma : 0 < ma) (hmb : 0 < mb) (hln0 : 0 < ln0) :
    2 * ma * (ln0 * mb / (2 * ma + mb)) ^ 2 + mb * (ln0 * 2 * ma / (2 * ma + mb)) ^ 2 = 2 * ma * mb / (2 * ma + mb) * ln0 ^ 2 := by
  field_simp
  ring

/-- With the squared angular-momentum components taken as positive real numbers, the rotational energy aa·J_a² + bb·J_b² + cc·J_c² equals bb·(J_a² + J_b² + J_c²) − (bb − cc)·J_c² + (aa − bb)·J_a². -/
theorem bent_rotor_energy_rearrangement (aa bb cc sqa sqb sqc : ℝ) (haa : 0 < aa) (hbb : 0 < bb) (hcc : 0 < cc) (hsqa : 0 < sqa)
    (hsqb : 0 < sqb) (hsqc : 0 < sqc) :
    aa * sqa + bb * sqb + cc * sqc = bb * (sqa + sqb + sqc) - (bb - cc) * sqc + (aa - bb) * sqa := by
  ring

end OrthoParaRatioOfLinearAnd
